import Mathlib

/-!
# Algebraic steps in the thermal perturbation theory of an anharmonic oscillator

A vibration with H₀ = ε a†a, ε = ħω, is perturbed by V = −Aq³ + Bq⁴, where q = a + a†. Below, n is the vibrational quantum number, treated as a real variable. These matrix elements and their transposes are premises:
⟨n+1|q³|n⟩ = 3(n+1)^(3/2),
⟨n+3|q³|n⟩ = √((n+1)(n+2)(n+3)),
⟨n|q⁴|n⟩ = 6n²+6n+3,
⟨n+2|q⁴|n⟩ = (4n+6)√((n+1)(n+2)),
⟨n+4|q⁴|n⟩ = √((n+1)(n+2)(n+3)(n+4)).
Level n shifts by ⟨n|V|n⟩ in first order and by the sum over m ≠ n of |⟨m|V|n⟩|²/((n−m)ε) in second order.

At temperature T, y = ε/(2k_BT). The harmonic partition function, including zero-point energy, is taken as Σₙ exp(−y(2n+1)) = 1/(2 sinh y); minus its logarithmic derivative with respect to y is the thermal mean of 2n+1.
-/

open Real

namespace AlgebraicStepsInTheThermalPerturbation

/-- The diagonal element 6n² + 6n + 3 of q⁴ equals 3(z² + 1)/2, where z = 2n + 1. -/
theorem quartic_diagonal_element_in_terms_of_two_n_add_one (n : ℝ) :
    6 * n ^ 2 + 6 * n + 3 = 3 * ((2 * n + 1) ^ 2 + 1) / 2 := by
  ring

/-- The contributions of levels n ± 1 and n ± 3 to the second-order shift of level n by the cubic term, in units of −A²/ε, add up to (15z² + 7)/2, where z = 2n + 1. -/
theorem cubic_second_order_shift_terms_sum (n : ℝ) :
    9 * (n + 1) ^ 3 - 9 * n ^ 3 + ((n + 1) * (n + 2) * (n + 3) - n * (n - 1) * (n - 2)) / 3 = (15 * (2 * n + 1) ^ 2 + 7) / 2 := by
  ring

/-- The contributions of levels n ± 2 and n ± 4 to the second-order shift of level n by the quartic term, in units of −B²/ε, add up to (17z³ + 67z)/2, where z = 2n + 1. -/
theorem quartic_second_order_shift_terms_sum (n : ℝ) :
    ((4 * n + 6) ^ 2 * (n + 1) * (n + 2) - (4 * n - 2) ^ 2 * n * (n - 1)) / 2 + ((n + 1) * (n + 2) * (n + 3) * (n + 4) - n * (n - 1) * (n - 2) * (n - 3)) / 4 = (17 * (2 * n + 1) ^ 3 + 67 * (2 * n + 1)) / 2 := by
  ring

/-- For y > 0, minus the logarithmic derivative of 1/sinh y with respect to y, the expression for the harmonic thermal mean of 2n + 1, equals coth y. -/
theorem neg_log_deriv_inv_sinh_eq_coth (y : ℝ) (hy : 0 < y) :
    (-sinh y) * deriv (fun y ↦ 1 / sinh y) y = 1 / tanh y := by
  have hder : HasDerivAt (fun y ↦ 1 / sinh y) _ y :=
    (hasDerivAt_const _ 1).fun_div (hasDerivAt_id' _).sinh (by positivity)
  rw [hder.deriv]
  simp only [Real.sinh_eq, Real.cosh_eq, Real.tanh_eq_sinh_div_cosh]
  field_simp
  ring

end AlgebraicStepsInTheThermalPerturbation
